import Mathlib

/-!
# Gate delay and its sensitivity to the threshold voltage

An n-channel transistor discharges a capacitance Cs, initially at the supply voltage Vs, after its gate steps to Vs. The drain current is taken to be Is·ln(1+eˣ)², independent of the output voltage between Vs/2 and Vs. Here Is is a current scale and x = y/(2·ns·ph) is the normalized overdrive, where y = Vs − V_T is the supply minus the threshold voltage V_T, ns is the slope factor and ph = kT/q is the thermal voltage. The delay t_d is the time at which the output reaches Vs/2. With the other parameters fixed, its sensitivity to the threshold is S = ∂ln t_d/∂V_T = g(x)/(ns·ph), where g(x) = eˣ/((1+eˣ)·ln(1+eˣ)). In strong inversion (large x), g(x) behaves as 1/x. In the theorems, log is the natural logarithm.
-/

open Real

namespace GateDelayAndItsSensitivityTo

/-- Discharged from Vs by the constant current Is·ln(1+eˣ)², the capacitance Cs is at the voltage Vs/2 at the time t_d = Cs·Vs/(2·Is·ln(1+eˣ)²). -/
theorem output_is_half_supply_at_delay (Vs Cs Is x : ℝ) (hVs : 0 < Vs) (hCs : 0 < Cs) (hIs : 0 < Is)
    (hne : 2 * Is * (log (1 + exp x)) ^ 2 ≠ 0) :
    Vs - Is * (log (1 + exp x)) ^ 2 * (Cs * Vs / (2 * Is * (log (1 + exp x)) ^ 2)) / Cs = Vs / 2 := by
  grind

/-- For a positive overdrive y, the strong-inversion form of the sensitivity, 1/(ns·ph·x) with x = y/(2·ns·ph), equals 2/y. -/
theorem strong_inversion_form_eq_two_div_overdrive (ns ph y : ℝ) (hns : 0 < ns) (hph : 0 < ph) (hy : 0 < y) :
    1 / (ns * ph * (y / (2 * ns * ph))) = 2 / y := by
  field_simp

/-- The normalized sensitivity g(x) = eˣ/((1+eˣ)·ln(1+eˣ)) has the derivative eˣ·(ln(1+eˣ) − eˣ)/((1+eˣ)²·ln(1+eˣ)²) with respect to the normalized overdrive x. -/
theorem deriv_normalized_sensitivity (x : ℝ) (hne : (1 + exp x) * log (1 + exp x) ≠ 0)
    (hne1 : (1 + exp x) ^ 2 * (log (1 + exp x)) ^ 2 ≠ 0) :
    deriv (fun x ↦ exp x / ((1 + exp x) * log (1 + exp x))) x = exp x * (log (1 + exp x) - exp x) / ((1 + exp x) ^ 2 * (log (1 + exp x)) ^ 2) := by
  have hder : HasDerivAt (fun x ↦ exp x / ((1 + exp x) * log (1 + exp x))) _ x :=
    (hasDerivAt_id' _).exp.fun_div (((hasDerivAt_id' _).exp.const_add 1).fun_mul (((hasDerivAt_id' _).exp.const_add 1).log (by positivity))) hne
  rw [hder.deriv]
  field_simp
  ring

end GateDelayAndItsSensitivityTo
